import Mathlib

/-!
# Electrostatic energy of a charged layer in a periodic cell: two algebraic steps

A charged defect lies in a dielectric layer of thickness ts, inside a periodically repeated cell of base area As and height Ls. The rest of the cell is vacuum, and a uniform background keeps the cell neutral. Qs is the magnitude of the defect charge per cell, in units with vacuum permittivity ε₀ = 1. The planar-averaged energy is the electrostatic energy per cell of the field averaged over planes parallel to the layer.

Two results of Gauss's law are taken as given. For an infinitely thin sheet, the averaged field has magnitude Qs/(2·As) next to the sheet and falls linearly to zero at mid-gap, so its mean energy density is (Qs/(2·As))²/6. For finite thickness ts < Ls, the planar-averaged energy is at least Qs²/(24·As) times the factor (Ls − ts)³/Ls².
-/

open Real

namespace ElectrostaticEnergyOfAChargedLayer

/-- For a thin charged sheet, the mean energy density (Qs/(2·As))²/6 times the cell volume As·Ls equals Qs²·Ls/(24·As), which is proportional to the cell height at fixed charge and area. -/
theorem sheet_mean_energy_density_times_cell_volume (Ls Qs As : ℝ) (hLs : 0 < Ls) (hQs : 0 < Qs) (hAs : 0 < As) :
    (Qs / (2 * As)) ^ 2 / 6 * As * Ls = Qs ^ 2 * Ls / (24 * As) := by
  field_simp
  ring

/-- For positive cell height Ls and layer thickness ts, the factor (Ls − ts)³/Ls² in the lower bound on the planar-averaged energy equals Ls − 3·ts + ts²·(3·Ls − ts)/Ls². -/
theorem finite_thickness_lower_bound_factor_expansion (Ls ts : ℝ) (hLs : 0 < Ls) (hts : 0 < ts) :
    (Ls - ts) ^ 3 / Ls ^ 2 = Ls - 3 * ts + ts ^ 2 * (3 * Ls - ts) / Ls ^ 2 := by
  field_simp
  ring

end ElectrostaticEnergyOfAChargedLayer
